import Mathlib

/-!
# Threshold shift from electron tunnelling into gate-insulator traps

Electrons tunnel from the channel of a thin-film transistor into traps of the gate insulator and shift its threshold voltage. The traps have a uniform density, are empty at first and stay filled once filled. At distance x from the channel interface the filling time constant is T0·exp(x/lam), where T0 is its value extrapolated to the interface and lam is the tunnelling length. The stress time is tt, and dd is the insulator thickness.

In the sharp-front model all traps are filled up to the depth X = lam·log(tt/T0) and empty beyond it. The threshold shift is then A·(X·dd − X²/2), where A is the elementary charge times the trap density, divided by the insulator permittivity. Y is a second front depth.
-/

open Real

namespace ThresholdShiftFromElectronTunnellingInto

/-- For the trap occupancy 1 − exp(−(tt/T0)·exp(−x/lam)), the derivative with respect to the stress time equals the empty fraction divided by the filling time constant at depth x. -/
theorem occupancy_rate_eq_empty_fraction_div_time_constant (x lam tt T0 : ℝ) (hx : 0 < x) (hlam : 0 < lam) (htt : 0 < tt) (hT0 : 0 < T0) :
    deriv (fun tt ↦ 1 - exp ((-tt) / T0 * exp ((-x) / lam))) tt = exp ((-tt) / T0 * exp ((-x) / lam)) * exp ((-x) / lam) / T0 := by
  have hder : HasDerivAt (fun tt ↦ 1 - exp ((-tt) / T0 * exp ((-x) / lam))) _ tt :=
    (((hasDerivAt_id' _).fun_neg.div_const T0).mul_const (exp ((-x) / lam))).exp.const_sub 1
  rw [hder.deriv]
  ring

/-- The sharp-front threshold shift equals A/2 times the difference between the squared insulator thickness and the squared distance from the front to the gate. -/
theorem sharp_front_shift_eq_difference_of_squares (X dd A : ℝ) (hX : 0 < X) (hdd : 0 < dd) (hA : 0 < A) :
    A * (X * dd - X ^ 2 / 2) = A / 2 * (dd ^ 2 - (dd - X) ^ 2) := by
  ring

/-- The derivative of the sharp-front threshold shift with respect to the logarithm of stress time, written as tt times the time derivative, equals A·lam times the insulator thickness minus the front depth. -/
theorem shift_slope_in_log_time (dd lam A tt T0 : ℝ) (hdd : 0 < dd) (hlam : 0 < lam) (hA : 0 < A) (htt : 0 < tt)
    (hT0 : 0 < T0) :
    tt * deriv (fun tt ↦ A * (dd * lam * log (tt / T0) - (lam * log (tt / T0)) ^ 2 / 2)) tt = A * lam * (dd - lam * log (tt / T0)) := by
  have hder : HasDerivAt (fun tt ↦ A * (dd * lam * log (tt / T0) - (lam * log (tt / T0)) ^ 2 / 2)) _ tt :=
    (((((hasDerivAt_id' _).div_const T0).log (by positivity)).const_mul (dd * lam)).fun_sub ((((((hasDerivAt_id' _).div_const T0).log (by positivity)).const_mul lam).fun_pow 2).div_const 2)).const_mul A
  rw [hder.deriv]
  field_simp
  ring

/-- Between the front depths X and Y, the sharp-front threshold shift divided by A changes by Y − X times the difference between the insulator thickness and the mean of the two depths. -/
theorem shift_difference_between_two_front_depths (X Y dd : ℝ) (hX : 0 < X) (hY : 0 < Y) (hdd : 0 < dd) :
    Y * dd - Y ^ 2 / 2 - (X * dd - X ^ 2 / 2) = (Y - X) * (dd - (X + Y) / 2) := by
  ring

end ThresholdShiftFromElectronTunnellingInto
